import Mathlib

/-!
# Gauche–anti balance of XCH₂CH₂X in a σ → σ* donation model

In staggered XCH₂CH₂X (1,2-dimethoxyethane for X = OCH₃), only donations from σ(C–D) into antiperiplanar σ*(C–A) are counted, with additive energies e(D,A) and identical bond orbitals in both conformers. A bond pair contributes P(D,A) = e(D,A) + e(A,D). With end groups X and Y, the gauche minus anti energy is Δ = P(H,X) + P(H,Y) − P(X,Y) − P(H,H).

For separable terms, e(D,A) = −dD·aA; dH, dX, dY are the donor strengths and aH, aX, aY the acceptor strengths of C–H, C–X, C–Y.

For Hückel bonds with common σ–σ* splitting G and polarities pD, pA (positive when electrons are drawn away from carbon), second order in the carbon-hybrid coupling t gives e(D,A) = −(1 − pD)(1 + pA)/((1 + pD) + (1 − pA)) in units of t²/G. In these units PP is P for polarities x and y. The polarities of C–H and C–X are u and v.
-/

open Real

namespace GaucheAntiBalanceOfXchCh

/-- For separable donation energies with positive strengths and equal end groups, Δ = 2[e(H,X) + e(X,H) − e(X,X) − e(H,H)] equals −2 times the product of the donor contrast dH − dX and the acceptor contrast aX − aH. -/
theorem gauche_anti_difference_factorises_for_equal_ends (dH dX aH aX : ℝ) (hdH : 0 < dH) (hdX : 0 < dX) (haH : 0 < aH) (haX : 0 < aX) :
    2 * ((-dH) * aX - dX * aH + dX * aX + dH * aH) = (-2) * (dH - dX) * (aX - aH) := by
  ring

/-- For separable donation energies with positive strengths and end groups X and Y, Δ is minus the sum of two products, each of the donor contrast of one end and the acceptor contrast of the other, both taken against C–H. -/
theorem gauche_anti_difference_for_unequal_ends (dH dX dY aH aX aY : ℝ) (hdH : 0 < dH) (hdX : 0 < dX) (hdY : 0 < dY) (haH : 0 < aH)
    (haX : 0 < aX) (haY : 0 < aY) :
    (-(dH * aX + dX * aH)) - (dH * aY + dY * aH) + (dX * aY + dY * aX) + 2 * dH * aH = (-(dH - dX)) * (aY - aH) - (dH - dY) * (aX - aH) := by
  ring

/-- For two antiperiplanar bonds with a common splitting and positive polarities x and y, the donation energies in the two directions add up to −[4(1 − xy) + 2(x − y)²]/[4 − (x − y)²] in units of t²/G, provided the denominators are nonzero. -/
theorem pair_energy_at_common_splitting (x y PP : ℝ) (hx : 0 < x) (hy : 0 < y) (hne : 4 - (x - y) ^ 2 ≠ 0)
    (hne1 : 1 + x + (1 - y) ≠ 0) (hne2 : 1 + y + (1 - x) ≠ 0)
    (ePP : PP = (-(4 * (1 - x * y) + 2 * (x - y) ^ 2)) / (4 - (x - y) ^ 2)) :
    (-(1 - x)) * (1 + y) / (1 + x + (1 - y)) - (1 - y) * (1 + x) / (1 + y + (1 - x)) = PP := by
  subst ePP
  field_simp
  ring

/-- For equal end groups, a common splitting and positive polarities u of C–H and v of C–X, Δ = 2P(H,X) − P(X,X) − P(H,H) equals −(v − u)²(10 − v² − u²)/[4 − (v − u)²] in units of t²/G, provided the denominator is nonzero. -/
theorem gauche_anti_difference_in_terms_of_polarities (u v : ℝ) (hu : 0 < u) (hv : 0 < v) (hne : 4 - (u - v) ^ 2 ≠ 0)
    (hne1 : 4 - (v - v) ^ 2 ≠ 0) (hne2 : 4 - (u - u) ^ 2 ≠ 0) (hne3 : 4 - (v - u) ^ 2 ≠ 0) :
    2 * ((-(4 * (1 - u * v) + 2 * (u - v) ^ 2)) / (4 - (u - v) ^ 2)) - (-(4 * (1 - v * v) + 2 * (v - v) ^ 2)) / (4 - (v - v) ^ 2) - (-(4 * (1 - u * u) + 2 * (u - u) ^ 2)) / (4 - (u - u) ^ 2) = (-(v - u) ^ 2) * (10 - v ^ 2 - u ^ 2) / (4 - (v - u) ^ 2) := by
  field_simp
  ring

end GaucheAntiBalanceOfXchCh
